import Mathlib

/-!
# Quantisation noise of a time-to-digital converter in a digital phase-locked loop

A digital phase-locked loop measures its oscillator's timing with a converter of time step D, sampling at the reference frequency fs0. The output period is T and the ratio of output to reference frequency is Ns, so the reference period is Ns·T. The quantisation error is assumed white and uniform over one step, with variance D²/12, and is the only noise source. In output phase, its two-sided spectral density is (2π)²/12 · (D/T)²/fs0.

The loop is locked, its tuning is linear, and a proportional controller with dimensionless gain gs updates the frequency at each reference edge. The output phase deviation φ and the detector's phase error q then obey φₖ₊₁ = (1 − gs)·φₖ − gs·qₖ. Substituting qₖ = zᵏ and φₖ = H·zᵏ gives the equation for the transfer function H. Here z is real and positive.
-/

open Real

namespace QuantisationNoiseOfATimeTo

/-- For real z > 0 and gain gs > 0 with z − 1 + gs ≠ 0, the transfer function H = −gs/(z − 1 + gs) from detector error to output phase satisfies z·H = (1 − gs)·H − gs. -/
theorem transfer_function_satisfies_loop_equation (z gs : ℝ) (hz : 0 < z) (hgs : 0 < gs) (hne : z - 1 + gs ≠ 0) :
    z * ((-gs) / (z - 1 + gs)) = (1 - gs) * ((-gs) / (z - 1 + gs)) - gs := by
  field_simp
  ring

/-- The quantisation noise density expressed in reference phase, (2π)²/12 · (D/(Ns·T))²/fs0, multiplied by Ns², equals the density expressed in output phase, (2π)²/12 · (D/T)²/fs0. -/
theorem reference_noise_times_ratio_squared_eq_output_noise (D T Ns fs0 : ℝ) (hD : 0 < D) (hT : 0 < T) (hNs : 0 < Ns) (hfs0 : 0 < fs0) :
    Ns ^ 2 * (2 * π) ^ 2 / 12 * (D / (Ns * T)) ^ 2 / fs0 = (2 * π) ^ 2 / 12 * (D / T) ^ 2 / fs0 := by
  field_simp

end QuantisationNoiseOfATimeTo
